import Mathlib

/-!
# Sensitivities in polarised reflectometry

Light falls from vacuum on a smooth, flat, isotropic, non-magnetic half-space of relative permittivity ε.

In the first theorem, x and y are the reflected fractions of a partly polarised beam at 45° incidence, y being read after mirror and detector are turned together by a right angle about the beam. Both are positive.

In the second theorem, x is the s-polarised amplitude reflection coefficient (c − q)/(c + q), taken as real and positive. Here c is the cosine of the angle of incidence, and q is the normal wave number inside the medium divided by the vacuum wave number. Then (1 − x)/(1 + x) is q/c, and ε − 1 = −4c²·x/(1 + x)². The theorem concerns the factor x/(1 + x)²; log is the natural logarithm.
-/

open Real

namespace SensitivitiesInPolarisedReflectometry

/-- The ratio of difference to sum of the two reflected fractions, (x − y)/(x + y), has the derivative 2y/(x + y)² with respect to the first fraction x at fixed y. -/
theorem deriv_reading_contrast_wrt_first_reading (x y : ℝ) (hx : 0 < x) (hy : 0 < y) :
    deriv (fun x ↦ (x - y) / (x + y)) x = 2 * y / (x + y) ^ 2 := by
  have hder : HasDerivAt (fun x ↦ (x - y) / (x + y)) _ x :=
    ((hasDerivAt_id' _).sub_const y).fun_div ((hasDerivAt_id' _).add_const y) (by positivity)
  rw [hder.deriv]
  ring

/-- For a positive real s amplitude x, the logarithmic derivative of the factor x/(1 + x)² with respect to ln x is (1 − x)/(1 + x), the ratio q/c. -/
theorem log_deriv_permittivity_factor_wrt_s_amplitude (x : ℝ) (hx : 0 < x) :
    x * deriv (fun x ↦ log (x / (1 + x) ^ 2)) x = (1 - x) / (1 + x) := by
  have hder : HasDerivAt (fun x ↦ log (x / (1 + x) ^ 2)) _ x :=
    ((hasDerivAt_id' _).fun_div (((hasDerivAt_id' _).const_add 1).fun_pow 2) (by positivity)).log (by positivity)
  rw [hder.deriv]
  field_simp
  ring

end SensitivitiesInPolarisedReflectometry
